import Mathlib

/-!
# Ramped oxide breakdown in the E and 1/E models

The electric field across a tunnel oxide is ramped up from zero at the constant rate Rr until the oxide breaks down. Damage accumulates at the rate 1/t_bd, where t_bd is the median time to breakdown at constant field, and the median device fails when its damage reaches 1.

In the E model, t_bd = t0·exp(−gam·E) at field E, with the field acceleration coefficient gam and the prefactor t0. For gam·Rr·t0 ≫ 1 the breakdown field is then approximately ln(gam·Rr·t0)/gam.

In the 1/E model, t_bd is proportional to exp(a/x), where x is the field and a is a constant with the unit of a field. The damage rate is then proportional to exp(−a/x).
-/

open Real

namespace RampedOxideBreakdownInTheE

/-- In the E model, the approximate breakdown field ln(gam·Rr·t0)/gam has the slope 1/gam with respect to the logarithm of the ramp rate Rr. -/
theorem e_model_breakdown_field_slope_in_log_ramp_rate (gam Rr t0 : ℝ) (hgam : 0 < gam) (hRr : 0 < Rr) (ht0 : 0 < t0) :
    Rr * deriv (fun Rr ↦ log (gam * Rr * t0) / gam) Rr = 1 / gam := by
  have hder : HasDerivAt (fun Rr ↦ log (gam * Rr * t0) / gam) _ Rr :=
    ((((hasDerivAt_id' _).const_mul gam).mul_const t0).log (by positivity)).div_const gam
  rw [hder.deriv]
  field_simp

/-- The derivative of (x²/a)·exp(−a/x) with respect to the field x is the 1/E model's exponential factor exp(−a/x) times 1 + 2x/a. -/
theorem deriv_field_sq_mul_inverse_field_exponential (x a : ℝ) (hx : 0 < x) (ha : 0 < a) :
    deriv (fun x ↦ x ^ 2 / a * exp ((-a) / x)) x = exp ((-a) / x) * (1 + 2 * x / a) := by
  have hder : HasDerivAt (fun x ↦ x ^ 2 / a * exp ((-a) / x)) _ x :=
    (((hasDerivAt_id' _).fun_pow 2).div_const a).fun_mul ((hasDerivAt_const _ (-a)).fun_div (hasDerivAt_id' _) (by positivity)).exp
  rw [hder.deriv]
  field_simp
  ring

end RampedOxideBreakdownInTheE
